import Mathlib

/-!
# Film expansion coefficient from stress–temperature slopes on two substrates: sensitivity to errors

A thin, linear elastic film under equibiaxial stress is bonded to either of two substrates with different in-plane expansion coefficients x1 and x2. The film has the same constant biaxial modulus M and expansion coefficient A on both. The slopes of film stress against temperature, dσ/dT with tension positive, are y1 = M(x1 − A) and y2 = M(x2 − A). Solving gives the film's expansion coefficient A = (y1·x2 − y2·x1)/(y1 − y2).

The theorems describe how this expression responds to changes in the slopes and in the substrate coefficients. Each derivative holds the other three inputs fixed. The symbol g is a common scale factor of both slopes, such as a wrong film thickness produces. The theorems assume y1 ≠ y2 and take x1, x2, y1, y2 and g to be positive.
-/

open Real

namespace FilmExpansionCoefficientFromStressTemperature

/-- The derivative of the film's expansion coefficient A with respect to the slope y1 on the first substrate is (x2 − A)/(y1 − y2). -/
theorem film_expansion_deriv_first_slope (x1 x2 y1 y2 A : ℝ) (hx1 : 0 < x1) (hx2 : 0 < x2) (hy1 : 0 < y1) (hy2 : 0 < y2)
    (hne : y1 - y2 ≠ 0) (eA : A = (y1 * x2 - y2 * x1) / (y1 - y2)) :
    deriv (fun y1 ↦ (y1 * x2 - y2 * x1) / (y1 - y2)) y1 = (x2 - A) / (y1 - y2) := by
  subst eA
  have hder : HasDerivAt (fun y1 ↦ (y1 * x2 - y2 * x1) / (y1 - y2)) _ y1 :=
    (((hasDerivAt_id' _).mul_const x2).sub_const (y2 * x1)).fun_div ((hasDerivAt_id' _).sub_const y2) hne
  rw [hder.deriv]
  field_simp

/-- The derivative of the film's expansion coefficient A with respect to the slope y2 on the second substrate is −(x1 − A)/(y1 − y2). -/
theorem film_expansion_deriv_second_slope (x1 x2 y1 y2 A : ℝ) (hx1 : 0 < x1) (hx2 : 0 < x2) (hy1 : 0 < y1) (hy2 : 0 < y2)
    (hne : y1 - y2 ≠ 0) (eA : A = (y1 * x2 - y2 * x1) / (y1 - y2)) :
    deriv (fun y2 ↦ (y1 * x2 - y2 * x1) / (y1 - y2)) y2 = (-(x1 - A)) / (y1 - y2) := by
  subst eA
  have hder : HasDerivAt (fun y2 ↦ (y1 * x2 - y2 * x1) / (y1 - y2)) _ y2 :=
    (((hasDerivAt_id' _).mul_const x1).const_sub (y1 * x2)).fun_div ((hasDerivAt_id' _).const_sub y1) hne
  rw [hder.deriv]
  field_simp
  ring

/-- Multiplying both slopes by the same positive factor g leaves the inferred expansion coefficient A of the film unchanged. -/
theorem film_expansion_invariant_under_common_slope_scaling (x1 x2 y1 y2 g A : ℝ) (hx1 : 0 < x1) (hx2 : 0 < x2) (hy1 : 0 < y1) (hy2 : 0 < y2)
    (hg : 0 < g) (hne : y1 - y2 ≠ 0) (hne1 : g * y1 - g * y2 ≠ 0)
    (eA : A = (y1 * x2 - y2 * x1) / (y1 - y2)) :
    (g * y1 * x2 - g * y2 * x1) / (g * y1 - g * y2) = A := by
  subst eA
  field_simp

/-- For x1 ≠ x2, the sensitivity y1·∂A/∂y1 of the film's expansion coefficient to a relative change of the first slope equals (x1 − A)(x2 − A)/(x1 − x2). -/
theorem film_expansion_sensitivity_to_relative_change_of_first_slope (x1 x2 y1 y2 A : ℝ) (hx1 : 0 < x1) (hx2 : 0 < x2) (hy1 : 0 < y1) (hy2 : 0 < y2)
    (hne : y1 - y2 ≠ 0) (hne1 : x1 - x2 ≠ 0) (eA : A = (y1 * x2 - y2 * x1) / (y1 - y2)) :
    y1 * deriv (fun y1 ↦ (y1 * x2 - y2 * x1) / (y1 - y2)) y1 = (x1 - A) * (x2 - A) / (x1 - x2) := by
  subst eA
  have hder : HasDerivAt (fun y1 ↦ (y1 * x2 - y2 * x1) / (y1 - y2)) _ y1 :=
    (((hasDerivAt_id' _).mul_const x2).sub_const (y2 * x1)).fun_div ((hasDerivAt_id' _).sub_const y2) hne
  rw [hder.deriv]
  field_simp
  ring

/-- For x1 ≠ x2, the sensitivity y2·∂A/∂y2 of the film's expansion coefficient to a relative change of the second slope equals −(x1 − A)(x2 − A)/(x1 − x2). -/
theorem film_expansion_sensitivity_to_relative_change_of_second_slope (x1 x2 y1 y2 A : ℝ) (hx1 : 0 < x1) (hx2 : 0 < x2) (hy1 : 0 < y1) (hy2 : 0 < y2)
    (hne : y1 - y2 ≠ 0) (hne1 : x1 - x2 ≠ 0) (eA : A = (y1 * x2 - y2 * x1) / (y1 - y2)) :
    y2 * deriv (fun y2 ↦ (y1 * x2 - y2 * x1) / (y1 - y2)) y2 = (-(x1 - A)) * (x2 - A) / (x1 - x2) := by
  subst eA
  have hder : HasDerivAt (fun y2 ↦ (y1 * x2 - y2 * x1) / (y1 - y2)) _ y2 :=
    (((hasDerivAt_id' _).mul_const x1).const_sub (y1 * x2)).fun_div ((hasDerivAt_id' _).const_sub y1) hne
  rw [hder.deriv]
  field_simp
  ring

/-- At fixed slopes, the derivative of the inferred film expansion coefficient with respect to the first substrate's coefficient x1 is −y2/(y1 − y2). -/
theorem film_expansion_deriv_first_substrate_expansion (x1 x2 y1 y2 : ℝ) (hx1 : 0 < x1) (hx2 : 0 < x2) (hy1 : 0 < y1) (hy2 : 0 < y2)
    (hne : y1 - y2 ≠ 0) :
    deriv (fun x1 ↦ (y1 * x2 - y2 * x1) / (y1 - y2)) x1 = (-y2) / (y1 - y2) := by
  have hder : HasDerivAt (fun x1 ↦ (y1 * x2 - y2 * x1) / (y1 - y2)) _ x1 :=
    (((hasDerivAt_id' _).const_mul y2).const_sub (y1 * x2)).div_const (y1 - y2)
  rw [hder.deriv]
  ring

/-- At fixed slopes, the derivative of the inferred film expansion coefficient with respect to the second substrate's coefficient x2 is y1/(y1 − y2). -/
theorem film_expansion_deriv_second_substrate_expansion (x1 x2 y1 y2 : ℝ) (hx1 : 0 < x1) (hx2 : 0 < x2) (hy1 : 0 < y1) (hy2 : 0 < y2)
    (hne : y1 - y2 ≠ 0) :
    deriv (fun x2 ↦ (y1 * x2 - y2 * x1) / (y1 - y2)) x2 = y1 / (y1 - y2) := by
  have hder : HasDerivAt (fun x2 ↦ (y1 * x2 - y2 * x1) / (y1 - y2)) _ x2 :=
    (((hasDerivAt_id' _).const_mul y1).sub_const (y2 * x1)).div_const (y1 - y2)
  rw [hder.deriv]
  ring

end FilmExpansionCoefficientFromStressTemperature
